import Mathlib

/-!
# Apparent bending modulus of a resist line with softened sidewalls

A long, slender resist line of total width W stands clamped on a rigid substrate and bends slightly under a lateral load. Each sidewall has a perfectly bonded skin of thickness d over the full height. Core and skins are linearly elastic and isotropic with equal Poisson ratios, and r is Young's modulus of the skin divided by that of the core. Strain along the line and shear deformation are neglected.

The apparent bending modulus is that of a homogeneous line with the same width, Poisson ratio and deflection. Divided by the core modulus it is ratio = r + (1 − r)(1 − 2d/W)³, the formula taken as given here. The core's fraction of the width is sk = 1 − 2d/W. The modulus sensed in vertical stretching, which is the average over the width, divided by the core modulus is stretch.
-/

open Real

namespace ApparentBendingModulusOfAResist

/-- At fixed skin thickness and modulus ratio r, the derivative of the relative apparent bending modulus with respect to the line width W is 6d(1 − r)/W² · (1 − 2d/W)². -/
theorem deriv_bending_modulus_ratio_wrt_width (W d r : ℝ) (hW : 0 < W) (hd : 0 < d) (hr : 0 < r) :
    deriv (fun W ↦ r + (1 - r) * (1 - 2 * d / W) ^ 3) W = 6 * d * (1 - r) / W ^ 2 * (1 - 2 * d / W) ^ 2 := by
  have hder : HasDerivAt (fun W ↦ r + (1 - r) * (1 - 2 * d / W) ^ 3) _ W :=
    (((((hasDerivAt_const _ (2 * d)).fun_div (hasDerivAt_id' _) (by positivity)).const_sub 1).fun_pow 3).const_mul (1 - r)).const_add r
  rw [hder.deriv]
  ring

/-- The derivative of the relative apparent bending modulus with respect to the skin thickness d, taken at d = 0, is −6(1 − r)/W. -/
theorem deriv_bending_modulus_ratio_at_zero_skin_thickness (W r : ℝ) (hW : 0 < W) (hr : 0 < r) :
    deriv (fun d ↦ r + (1 - r) * (1 - 2 * d / W) ^ 3) 0 = (-6) * (1 - r) / W := by
  have hder : HasDerivAt (fun d ↦ r + (1 - r) * (1 - 2 * d / W) ^ 3) _ 0 :=
    ((((((hasDerivAt_id' _).const_mul 2).div_const W).const_sub 1).fun_pow 3).const_mul (1 - r)).const_add r
  rw [hder.deriv]
  ring

/-- The loss of apparent modulus in bending, divided by the loss in stretching, equals 1 + sk + sk², where sk is the core's fraction of the width. The loss in stretching is assumed to be nonzero. -/
theorem bending_loss_div_stretching_loss (W d r ratio sk stretch : ℝ) (hW : 0 < W) (hd : 0 < d) (hr : 0 < r)
    (hne : 1 - stretch ≠ 0) (eratio : ratio = r + (1 - r) * (1 - 2 * d / W) ^ 3)
    (esk : sk = 1 - 2 * d / W) (estretch : stretch = (2 * d * r + W - 2 * d) / W) :
    (1 - ratio) / (1 - stretch) = 1 + sk + sk ^ 2 := by
  subst estretch esk eratio
  grind

/-- The factor 1 − sk³ in the relative loss of bending modulus, (1 − r)(1 − sk³), has the logarithmic derivative 3sk²/(1 + sk + sk²) with respect to ln d at fixed line width. -/
theorem log_deriv_bending_loss_factor_wrt_skin_thickness (W d sk : ℝ) (hW : 0 < W) (hd : 0 < d) (hne : 1 - sk ^ 3 ≠ 0)
    (hne1 : 1 + sk + sk ^ 2 ≠ 0) (esk : sk = 1 - 2 * d / W) :
    d * deriv (fun d ↦ 1 - (1 - 2 * d / W) ^ 3) d / (1 - sk ^ 3) = 3 * sk ^ 2 / (1 + sk + sk ^ 2) := by
  subst esk
  have hder : HasDerivAt (fun d ↦ 1 - (1 - 2 * d / W) ^ 3) _ d :=
    (((((hasDerivAt_id' _).const_mul 2).div_const W).const_sub 1).fun_pow 3).const_sub 1
  rw [hder.deriv]
  grind

end ApparentBendingModulusOfAResist
